# Strain derivative of PAW band energies at fixed one-centre strengths

If the changes of the Hamiltonian and overlap with strain are known, the strain derivative of a non-degenerate band energy can be evaluated from the coefficients already in hand, without computing how those coefficients respond to strain. For a finite plane-wave basis and one strain parameter \(t\), this rests on

\[
e'=\langle c,K'c\rangle+2\,\mathrm{Re}\,\langle P'^*c,(D-eq)P^*c\rangle .
\]

Here \(c\) holds the plane-wave coefficients of a band with energy \(e\), normalised so that \(\langle c,(1+PqP^*)c\rangle=1\), and \(K\) is the plane-wave part of the Hamiltonian. The columns of \(P\) are the projectors, so \(P^*c\) lists the projections of the band. The matrix \(D\) contains the one-centre strengths and \(q\) the one-centre overlap corrections. Primes denote strain derivatives at \(t\), and \(P'^*\) means \((P')^*\). The formula is derived for Hermitian \(K\), \(D\) and \(q\), with \(D\) and \(q\) independent of strain. The derivative \(K'\) is taken as given; in a self-consistent calculation it includes the response of the potential in \(K\), which depends on how the coefficients change. When strain is measured from the current cell, the occupation-weighted sum of the band derivatives divided by the cell volume is the band-energy part of the stress conjugate to \(t\), up to the sign convention. The other terms of the total energy, such as double-counting and ion-ion terms, are not modelled.

The Lean file also covers a strain-dependent \(D\). Remarks below about relaxing any other assumption come from the algebra by hand.

## Differentiable matrices, coefficients and energies

Physically, the same plane-wave and projector labels are followed as the cell deforms, and everything attached to them varies smoothly. The finite types `n` and `m` index plane waves and projectors.

```lean
import Mathlib

open Matrix

namespace PAWStress

noncomputable section

variable {l m n β : Type*} [Fintype m] [Fintype n]
```

`EntryDeriv` says that each matrix entry has the stated derivative at \(t\). The coefficients and energy are assumed differentiable there too. Without this, \(e'\) may not exist: a band labelled by energy order can have a kink at a crossing. At a degeneracy the assumption also restricts \(c(t)\): it must be the eigenvector that continues differentiably along the chosen band, and an arbitrary combination of the degenerate states need not give \(e'\).

```lean
/-- The matrix function `A` of the strain has the entrywise derivative `A'` at strain `t`. -/
def EntryDeriv (A : ℝ → Matrix l n ℂ) (A' : Matrix l n ℂ) (t : ℝ) : Prop :=
  ∀ i j, HasDerivAt (fun s => A s i j) (A' i j) t
```

## An eigenstate along the path, normalised at one strain

Write \(H=K+PDP^*\) and \(S=1+PqP^*\). Both have the form \(A+PaP^*\), which is `pawOperator`.

```lean
/-- A plane-wave operator `A` with one-centre strengths `a` added through the projectors `P`:
`A + P a P*`. -/
def pawOperator (A : Matrix n n ℂ) (P : Matrix n m ℂ) (a : Matrix m m ℂ) : Matrix n n ℂ :=
  A + P * a * Pᴴ
```

`IsBand` requires \(Hc=eSc\) at every real strain, but \(\langle c,Sc\rangle=1\) only at \(t\). In Lean, `ᴴ` is the adjoint, `*ᵥ` applies a matrix to a vector, and `star v ⬝ᵥ w` is \(\langle v,w\rangle\), conjugate-linear in the first argument.

```lean
/-- The state `c` with energy `e` solves the PAW equation `(K + P D P*) c = e (1 + P q P*) c`
at every strain, and is normalized with the PAW overlap at strain `t`. -/
structure IsBand [DecidableEq n] (K : ℝ → Matrix n n ℂ) (P : ℝ → Matrix n m ℂ)
    (D : ℝ → Matrix m m ℂ) (q : Matrix m m ℂ) (c : ℝ → n → ℂ) (e : ℝ → ℝ) (t : ℝ) : Prop where
  eigen : ∀ s, pawOperator (K s) (P s) (D s) *ᵥ c s
    = (e s : ℂ) • (pawOperator 1 (P s) q *ᵥ c s)
  norm : star (c t) ⬝ᵥ pawOperator 1 (P t) q *ᵥ c t = 1
```

The strained-projection term has its own definition, with the derivative `P'` as a separate argument.

```lean
/-- The strained-projection term `2 Re <P'* c, (D - e q) P* c>`. -/
def projectionTerm (P P' : Matrix n m ℂ) (D q : Matrix m m ℂ) (e : ℝ) (c : n → ℂ) : ℝ :=
  2 * (star (P'ᴴ *ᵥ c) ⬝ᵥ (D - (e : ℂ) • q) *ᵥ (Pᴴ *ᵥ c)).re
```

The equation is needed along the path because it is differentiated:

\[
H'c+Hc'=e'Sc+e(S'c+Sc').
\]

If it held only at \(t\), the slope of \(e\) would be unconstrained. Taking the inner product with \(c\) gives

\[
\langle c,H'c\rangle+\langle c,Hc'\rangle
=e'\langle c,Sc\rangle+e\langle c,S'c\rangle+e\langle c,Sc'\rangle .
\]

Normalisation sets the factor multiplying \(e'\) to one. With another nonzero norm, the final expression would be divided by \(\langle c,Sc\rangle\).

The operator derivatives follow from the product rule,

\[
(A+PaP^*)'=A'+P'aP^*+Pa'P^*+PaP'^*,
\]

which the next two lemmas establish, first for a product of matrices and then for `pawOperator`.

```lean
/-- Product rule for strain-dependent matrices that are differentiable at `t`. -/
theorem EntryDeriv.mul {k : Type*} {A : ℝ → Matrix l n ℂ} {B : ℝ → Matrix n k ℂ}
    {A' : Matrix l n ℂ} {B' : Matrix n k ℂ} {t : ℝ}
    (hA : EntryDeriv A A' t) (hB : EntryDeriv B B' t) :
    EntryDeriv (fun s => A s * B s) (A' * B t + A t * B') t := by
  intro i j
  have h := HasDerivAt.fun_sum (u := Finset.univ)
    (fun k _ => (hA i k).fun_mul (hB k j))
  simp only [Matrix.mul_apply, Matrix.add_apply, ← Finset.sum_add_distrib]
  exact h

omit [Fintype n] in
/-- Strain derivative of `A + P a P*` when `A`, `P` and `a` are differentiable at `t`. -/
theorem pawOperator_deriv {A : ℝ → Matrix n n ℂ} {P : ℝ → Matrix n m ℂ}
    {a : ℝ → Matrix m m ℂ} {A' : Matrix n n ℂ} {P' : Matrix n m ℂ} {a' : Matrix m m ℂ} {t : ℝ}
    (hA : EntryDeriv A A' t) (hP : EntryDeriv P P' t) (ha : EntryDeriv a a' t) :
    EntryDeriv (fun s => pawOperator (A s) (P s) (a s))
      (A' + ((P' * a t + P t * a') * (P t)ᴴ + P t * a t * P'ᴴ)) t := by
  have hPs : EntryDeriv (fun s => (P s)ᴴ) P'ᴴ t := fun i j => (hP j i).star
  intro i j
  exact (hA i j).fun_add (((hP.mul ha).mul hPs) i j)
```

## Hermitian matrices and a real energy

Hermiticity of \(K\), \(D\) and \(q\) expresses a Hamiltonian without gain or loss and a Hermitian overlap. It does two jobs by hand. First, it removes the response \(c'\):

\[
\langle c,Hc'\rangle=\langle Hc,c'\rangle=\langle eSc,c'\rangle=e\langle c,Sc'\rangle .
\]

The last step also uses that \(e\) is real. The two response terms cancel, leaving

\[
e'=\langle c,H'c\rangle-e\langle c,S'c\rangle .
\]

For a non-Hermitian \(H\), the term \(\langle c,(H-eS)c'\rangle\) would generally survive.

```lean
/-- A Hermitian matrix can be moved to the other side of the inner product. -/
theorem hermitian_swap {A : Matrix n n ℂ} (hA : A.IsHermitian) (v w : n → ℂ) :
    star v ⬝ᵥ A *ᵥ w = star (A *ᵥ v) ⬝ᵥ w := by
  rw [Matrix.star_mulVec, hA.eq, Matrix.dotProduct_mulVec]
```

In the next proof, `key` is the differentiated equation, obtained because the two sides are the same function and a derivative is unique. `hsw` is the response identity above, and the final `linear_combination` performs the cancellation.

```lean
/-- Hellmann-Feynman theorem with a strain-dependent overlap: if `H c = e S c` at every strain, `H`
and `S` are Hermitian at `t`, all quantities are differentiable there and `<c, S c> = 1`, then
`e' = <c, H' c> - e <c, S' c>`. -/
theorem generalized_hellmann_feynman {H S : ℝ → Matrix n n ℂ} {H' S' : Matrix n n ℂ}
    {c : ℝ → n → ℂ} {c' : n → ℂ} {e : ℝ → ℝ} {e' t : ℝ}
    (hH : EntryDeriv H H' t) (hS : EntryDeriv S S' t)
    (hc : HasDerivAt c c' t) (he : HasDerivAt e e' t)
    (hHt : (H t).IsHermitian) (hSt : (S t).IsHermitian)
    (heig : ∀ s, H s *ᵥ c s = (e s : ℂ) • (S s *ᵥ c s))
    (hnorm : star (c t) ⬝ᵥ S t *ᵥ c t = 1) :
    (e' : ℂ) = star (c t) ⬝ᵥ H' *ᵥ c t - e t * (star (c t) ⬝ᵥ S' *ᵥ c t) := by
  have hv : ∀ {A : ℝ → Matrix n n ℂ} {A' : Matrix n n ℂ}, EntryDeriv A A' t → ∀ i,
      HasDerivAt (fun s => (A s *ᵥ c s) i) ((A' *ᵥ c t + A t *ᵥ c') i) t := by
    intro A A' hA i
    have h := HasDerivAt.fun_sum (u := Finset.univ)
      (fun k _ => (hA i k).fun_mul (hasDerivAt_pi.1 hc k))
    simp only [Matrix.mulVec, dotProduct, Pi.add_apply, ← Finset.sum_add_distrib]
    exact h
  -- differentiate the eigenvalue equation
  have key : H' *ᵥ c t + H t *ᵥ c' = (e' : ℂ) • (S t *ᵥ c t)
      + (e t : ℂ) • (S' *ᵥ c t + S t *ᵥ c') := by
    funext i
    have h1 := hv hH i
    have h2 := he.ofReal_comp.fun_mul (hv hS i)
    have h3 : (fun s => (H s *ᵥ c s) i) = fun s => (e s : ℂ) * (S s *ᵥ c s) i := by
      funext s
      rw [heig s, Pi.smul_apply, smul_eq_mul]
    rw [h3] at h1
    exact h1.unique h2
  -- the response of the state drops out by Hermiticity
  have hsw : star (c t) ⬝ᵥ H t *ᵥ c' = e t * (star (c t) ⬝ᵥ S t *ᵥ c') := by
    have hstar : star (e t : ℂ) = e t := Complex.conj_ofReal _
    rw [hermitian_swap hHt, heig, star_smul, smul_dotProduct, ← hermitian_swap hSt,
      hstar, smul_eq_mul]
  have h := congrArg (fun v => star (c t) ⬝ᵥ v) key
  simp only [dotProduct_add, dotProduct_smul, smul_eq_mul, hnorm] at h
  linear_combination hsw - h
```

Second, Hermiticity pairs the two terms containing a strained projector. For \(a=D\) or \(a=q\),

\[
\langle c,P'aP^*c\rangle=\langle P'^*c,aP^*c\rangle,
\]
\[
\langle c,PaP'^*c\rangle=\langle P^*c,aP'^*c\rangle
=\overline{\langle P'^*c,aP^*c\rangle}.
\]

Their sum is \(2\,\mathrm{Re}\,\langle P'^*c,aP^*c\rangle\). In `expectation_deriv`, `hs` moves the projectors across the inner product and `hx` supplies the conjugate.

```lean
/-- Expectation value of the strain derivative of `A + P a P*` for Hermitian `a`: the two terms
with a strained projector add up to twice a real part. -/
theorem expectation_deriv (A' : Matrix n n ℂ) (P P' : Matrix n m ℂ) {a : Matrix m m ℂ}
    (a' : Matrix m m ℂ) (ha : a.IsHermitian) (c : n → ℂ) :
    star c ⬝ᵥ (A' + ((P' * a + P * a') * Pᴴ + P * a * P'ᴴ)) *ᵥ c
      = star c ⬝ᵥ A' *ᵥ c + ((2 * (star (P'ᴴ *ᵥ c) ⬝ᵥ a *ᵥ (Pᴴ *ᵥ c)).re : ℝ) : ℂ)
        + star (Pᴴ *ᵥ c) ⬝ᵥ a' *ᵥ (Pᴴ *ᵥ c) := by
  have hs : ∀ (X Y : Matrix n m ℂ) (M : Matrix m m ℂ),
      star c ⬝ᵥ (X * M * Yᴴ) *ᵥ c = star (Xᴴ *ᵥ c) ⬝ᵥ M *ᵥ (Yᴴ *ᵥ c) := by
    intro X Y M
    rw [Matrix.star_mulVec, Matrix.conjTranspose_conjTranspose, ← Matrix.mulVec_mulVec,
      ← Matrix.mulVec_mulVec, Matrix.dotProduct_mulVec (star c) X]
  have hx : star (Pᴴ *ᵥ c) ⬝ᵥ a *ᵥ (P'ᴴ *ᵥ c)
      = star (star (P'ᴴ *ᵥ c) ⬝ᵥ a *ᵥ (Pᴴ *ᵥ c)) := by
    rw [hermitian_swap ha, Matrix.star_dotProduct]
  have hre := Complex.add_conj (star (P'ᴴ *ᵥ c) ⬝ᵥ a *ᵥ (Pᴴ *ᵥ c))
  rw [starRingEnd_apply] at hre
  rw [Matrix.add_mul, Matrix.add_mulVec, Matrix.add_mulVec, Matrix.add_mulVec,
    dotProduct_add, dotProduct_add, dotProduct_add, hs, hs, hs, hx, ← hre]
  ring
```

The next lemma passes Hermiticity from \(K\), \(D\) and \(q\) to \(H\) and \(S\).

```lean
omit [Fintype n] in
/-- A Hermitian operator stays Hermitian when Hermitian one-centre strengths are added. -/
theorem pawOperator_hermitian {A : Matrix n n ℂ} (P : Matrix n m ℂ) {a : Matrix m m ℂ}
    (hA : A.IsHermitian) (ha : a.IsHermitian) : (pawOperator A P a).IsHermitian := by
  rw [pawOperator, Matrix.IsHermitian, Matrix.conjTranspose_add, Matrix.conjTranspose_mul,
    Matrix.conjTranspose_mul, Matrix.conjTranspose_conjTranspose, hA.eq, ha.eq, Matrix.mul_assoc]
```

## A constant overlap correction

Constant \(q\) means that the atomic partial-wave data defining the overlap correction are not deformed with the cell. Then

\[
\langle c,S'c\rangle=2\,\mathrm{Re}\,\langle P'^*c,qP^*c\rangle .
\]

A varying \(q\) would add \(-e\langle P^*c,q'P^*c\rangle\) to \(e'\).

The strengths \(D\) may still vary at this stage, so

\[
\langle c,H'c\rangle=\langle c,K'c\rangle
+2\,\mathrm{Re}\,\langle P'^*c,DP^*c\rangle+\langle P^*c,D'P^*c\rangle .
\]

Subtracting \(e\langle c,S'c\rangle\) combines \(D\) and \(q\) into \(D-eq\), the step called `hp` in the proof. The theorem therefore keeps the additional term \(\langle P^*c,D'P^*c\rangle\).

```lean
variable [DecidableEq n] {K : ℝ → Matrix n n ℂ} {K' : Matrix n n ℂ} {P : ℝ → Matrix n m ℂ}
  {P' : Matrix n m ℂ} {q : Matrix m m ℂ} {t : ℝ}

/-- Strain derivative of a PAW band energy, for differentiable data with `K`, `D` and the constant
`q` Hermitian at `t`: `e' = <c, K' c> + 2 Re <P'* c, (D - e q) P* c> + <P* c, D' P* c>`. -/
theorem band_strain_derivative {D : ℝ → Matrix m m ℂ} {D' : Matrix m m ℂ}
    {c : ℝ → n → ℂ} {c' : n → ℂ} {e : ℝ → ℝ} {e' : ℝ}
    (hK : EntryDeriv K K' t) (hP : EntryDeriv P P' t) (hD : EntryDeriv D D' t)
    (hc : HasDerivAt c c' t) (he : HasDerivAt e e' t)
    (hKt : (K t).IsHermitian) (hDt : (D t).IsHermitian) (hq : q.IsHermitian)
    (hb : IsBand K P D q c e t) :
    (e' : ℂ) = star (c t) ⬝ᵥ K' *ᵥ c t + (projectionTerm (P t) P' (D t) q (e t) (c t) : ℂ)
      + star ((P t)ᴴ *ᵥ c t) ⬝ᵥ D' *ᵥ ((P t)ᴴ *ᵥ c t) := by
  have h1 : EntryDeriv (fun _ => (1 : Matrix n n ℂ)) 0 t := fun i j => hasDerivAt_const t _
  have h2 : EntryDeriv (fun _ => q) 0 t := fun i j => hasDerivAt_const t _
  have h := generalized_hellmann_feynman (pawOperator_deriv hK hP hD)
    (pawOperator_deriv h1 hP h2) hc he (pawOperator_hermitian _ hKt hDt)
    (pawOperator_hermitian _ Matrix.isHermitian_one hq) hb.eigen hb.norm
  rw [expectation_deriv _ _ _ _ hDt, expectation_deriv _ _ _ _ hq] at h
  -- collect the Hamiltonian and overlap parts into D - e q
  have hp : projectionTerm (P t) P' (D t) q (e t) (c t)
      = 2 * (star (P'ᴴ *ᵥ c t) ⬝ᵥ D t *ᵥ ((P t)ᴴ *ᵥ c t)).re
        - e t * (2 * (star (P'ᴴ *ᵥ c t) ⬝ᵥ q *ᵥ ((P t)ᴴ *ᵥ c t)).re) := by
    simp only [projectionTerm, Matrix.sub_mulVec, Matrix.smul_mulVec, dotProduct_sub,
      dotProduct_smul, smul_eq_mul, Complex.sub_re, Complex.re_ofReal_mul]
    ring
  rw [h, hp]
  simp only [Matrix.zero_mulVec, dotProduct_zero]
  push_cast
  ring
```

## Fixed strengths and fixed occupations

Fixed \(D\) means that the one-centre strengths do not respond to strain. This is an idealisation: in a self-consistent calculation they can change with the density and potential, and the \(D'\) term then belongs in the band derivative. With \(D'=0\), the opening formula follows.

Fixed occupations \(f_b\) mean that no charge moves between bands \(b\). Each band then contributes \(f_be_b'\); varying occupations would add \(\sum_b f_b'e_b\). The proof differentiates the finite sum and applies the band theorem term by term. It takes the real part of \(\langle c_b,K'c_b\rangle\), since the band-energy sum is real.

```lean
/-- Strain derivative of the energy sum of PAW bands at fixed occupations `f` and fixed Hermitian
`D` and `q`, with `K` Hermitian at `t` and differentiable data: it is the sum over bands of `f`
times `Re <c, K' c> + 2 Re <P'* c, (D - e q) P* c>`. -/
theorem band_sum_strain_derivative [Fintype β] {D : Matrix m m ℂ} (f : β → ℝ)
    {c : β → ℝ → n → ℂ} {c' : β → n → ℂ} {e : β → ℝ → ℝ} {e' : β → ℝ}
    (hK : EntryDeriv K K' t) (hP : EntryDeriv P P' t)
    (hc : ∀ b, HasDerivAt (c b) (c' b) t) (he : ∀ b, HasDerivAt (e b) (e' b) t)
    (hKt : (K t).IsHermitian) (hD : D.IsHermitian) (hq : q.IsHermitian)
    (hb : ∀ b, IsBand K P (fun _ => D) q (c b) (e b) t) :
    HasDerivAt (fun s => ∑ b, f b * e b s)
      (∑ b, f b * ((star (c b t) ⬝ᵥ K' *ᵥ c b t).re
        + projectionTerm (P t) P' D q (e b t) (c b t))) t := by
  have h0 : EntryDeriv (fun _ => D) 0 t := fun i j => hasDerivAt_const t _
  refine (HasDerivAt.fun_sum (u := Finset.univ)
    (fun b _ => (he b).const_mul (f b))).congr_deriv (Finset.sum_congr rfl fun b _ => ?_)
  have h := congrArg Complex.re
    (band_strain_derivative hK hP h0 (hc b) (he b) hKt hD hq (hb b))
  simp only [Matrix.zero_mulVec, dotProduct_zero, add_zero, Complex.add_re,
    Complex.ofReal_re] at h
  rw [h]
```

## One plane wave and one projector

With \(K=3s^2\), \(P=s\), \(D=1\) and \(q=3\), the eigenvalue equation gives

\[
e(s)=\frac{4s^2}{1+3s^2}.
\]

At \(s=1\), the overlap is \(4\), so \(c=1/2\) is normalised and \(e=1\). The plane-wave term is \(6/4=3/2\) and the projection term is \(2\cdot\tfrac12(1-3)\tfrac12=-1\). Their sum, \(1/2\), agrees with direct differentiation of \(e(s)\). The constant \(c\) is normalised only at \(s=\pm1\), which is enough because the theorem asks for normalisation at a single strain.

```lean
/-- One plane wave and one projector with `K = 3 s²`, `P = s`, `D = 1`, `q = 3`, `c = 1/2` and
`e = 4 s² / (1 + 3 s²)` form a PAW band at `s = 1`, with `K' = 6`, `P' = 1`, `e' = 1/2` and
strained-projection term `-1`. -/
theorem band_witness :
    IsBand (fun s : ℝ => !![3 * (s : ℂ) ^ 2]) (fun s : ℝ => !![(s : ℂ)]) (fun _ => !![1])
      !![3] (fun _ => ![1 / 2]) (fun s => 4 * s ^ 2 / (1 + 3 * s ^ 2)) 1
    ∧ EntryDeriv (fun s : ℝ => !![3 * (s : ℂ) ^ 2]) !![6] 1
    ∧ EntryDeriv (fun s : ℝ => !![(s : ℂ)]) !![1] 1
    ∧ HasDerivAt (fun s : ℝ => 4 * s ^ 2 / (1 + 3 * s ^ 2)) (1 / 2) 1
    ∧ projectionTerm !![1] !![1] !![1] !![3] 1 ![1 / 2] = -1 := by
  have hid : HasDerivAt (fun s : ℝ => (s : ℂ)) 1 1 := by
    simpa using (hasDerivAt_id (1 : ℝ)).ofReal_comp
  -- the single matrix entry of a PAW operator
  have hop : ∀ (A : Matrix (Fin 1) (Fin 1) ℂ) (x d : ℂ),
      pawOperator A !![x] !![d] 0 0 = A 0 0 + x * d * star x := by
    intro A x d
    simp only [pawOperator, Matrix.add_apply, Matrix.mul_apply, Fintype.sum_unique]
    rfl
  refine ⟨⟨fun s => ?_, ?_⟩, fun i j => ?_, fun i j => ?_, ?_, ?_⟩
  · have h : (1 + 3 * (s : ℂ) ^ 2) ≠ 0 := by
      exact_mod_cast (by positivity : (1 + 3 * s ^ 2 : ℝ) ≠ 0)
    have hdiv : 4 * (s : ℂ) ^ 2 / (1 + 3 * (s : ℂ) ^ 2) * (1 + 3 * (s : ℂ) ^ 2)
        = 4 * (s : ℂ) ^ 2 := div_mul_cancel₀ _ h
    funext i
    fin_cases i
    simp [Matrix.mulVec, dotProduct, hop]
    linear_combination (-(1 / 2 : ℂ)) * hdiv
  · norm_num [Matrix.mulVec, dotProduct, hop]
  · fin_cases i
    fin_cases j
    exact ((hid.fun_pow 2).const_mul 3).congr_deriv (by norm_num)
  · fin_cases i
    fin_cases j
    exact hid
  · have h2 := (hasDerivAt_id' (1 : ℝ)).fun_pow 2
    exact ((h2.const_mul 4).fun_div ((h2.const_mul 3).const_add 1)
      (by norm_num)).congr_deriv (by norm_num)
  · simp [projectionTerm, Matrix.mulVec, dotProduct]
    norm_num

end

end PAWStress
```

With no projectors at all, \(S=1\) and the formula reduces to the ordinary Hellmann–Feynman expression \(e'=\langle c,K'c\rangle\).

```lean
#print axioms PAWStress.band_sum_strain_derivative
```

```
'PAWStress.band_sum_strain_derivative' depends on axioms: [propext, Classical.choice, Quot.sound]
```
